import Mathlib

/-!
# Charge number and area error in electrochemical C-V profiling of n-type GaN

An n-type GaN layer is etched electrochemically and profiled by capacitance. All etch charge dissolves GaN, with z elementary charges per formula unit. The surface stays flat, and the depletion width is permittivity times area divided by capacitance. The profiled depth is dissolved depth plus depletion width.

e1 is the permittivity and a1 the area, the same for etching and capacitance. In the first theorem, a marker plane fixed in the crystal is found at capacitance c1, and at c2 after a further etch charge y1; m1 is the molar mass divided by (Faraday constant × mass density), and z is calculated as m1·y1/(e1·a1²·(1/c1 − 1/c2)). In the second, m1 is the total dissolved volume and c1 the capacitance reading. In the last two, a1 is the area entered in the evaluation, with the readings fixed; the evaluated donor density is then proportional to 1/a1².
-/

open Real

namespace ChargeNumberAndAreaErrorIn

/-- With z calculated from the two capacitances of the marker plane, the thickness etched between the sweeps plus the second depletion width equals the first depletion width. -/
theorem etched_thickness_add_second_width_eq_first_width (e1 a1 m1 y1 c1 c2 : ℝ) (he1 : 0 < e1) (ha1 : 0 < a1) (hm1 : 0 < m1) (hy1 : 0 < y1)
    (hc1 : 0 < c1) (hc2 : 0 < c2)
    (hne : a1 * (m1 * y1 / (e1 * a1 ^ 2 * (1 / c1 - 1 / c2))) ≠ 0)
    (hne1 : e1 * a1 ^ 2 * (1 / c1 - 1 / c2) ≠ 0) :
    m1 * y1 / (a1 * (m1 * y1 / (e1 * a1 ^ 2 * (1 / c1 - 1 / c2)))) + e1 * a1 / c2 = e1 * a1 / c1 := by
  field_simp
  ring

/-- The area times the derivative of the profiled depth with respect to the area equals the depletion width minus the dissolved depth. -/
theorem area_mul_deriv_depth_eq_width_sub_dissolved_depth (e1 a1 m1 c1 : ℝ) (he1 : 0 < e1) (ha1 : 0 < a1) (hm1 : 0 < m1) (hc1 : 0 < c1) :
    a1 * deriv (fun a1 ↦ m1 / a1 + e1 * a1 / c1) a1 = e1 * a1 / c1 - m1 / a1 := by
  have hder : HasDerivAt (fun a1 ↦ m1 / a1 + e1 * a1 / c1) _ a1 :=
    ((hasDerivAt_const _ m1).fun_div (hasDerivAt_id' _) (by positivity)).fun_add (((hasDerivAt_id' _).const_mul e1).div_const c1)
  rw [hder.deriv]
  field_simp
  ring

/-- The factor 1/a1² in the donor density has a relative sensitivity of −2 to the area: its derivative with respect to a1, times a1 and divided by the factor itself, is −2. -/
theorem relative_sensitivity_of_inverse_square_area (a1 : ℝ) (ha1 : 0 < a1) :
    a1 * deriv (fun a1 ↦ 1 / a1 ^ 2) a1 * a1 ^ 2 = -2 := by
  have hder : HasDerivAt (fun a1 ↦ 1 / a1 ^ 2) _ a1 :=
    (hasDerivAt_const _ 1).fun_div ((hasDerivAt_id' _).fun_pow 2) (by positivity)
  rw [hder.deriv]
  field_simp
  ring

end ChargeNumberAndAreaErrorIn
